import Mathlib

/-!
# Polarisability anisotropy and the electric resonances of a linear rotor

A rigid linear polar molecule with rotational energies Bs·J(J+1) is in a static electric field Es. M is the angular momentum projection on the field and θ the axis–field angle. ms is the dipole moment, ds the polarisability anisotropy α∥−α⊥ (taken positive), and ks = Bs·ds/ms². The squared matrix elements of cos θ from J to J−1 and J+1, alo and ahi, are taken as given; their sum is ⟨cos²θ⟩. fJM is f(J,M) = [J(J+1)−3M²]/[(2J−1)(2J+3)], and fnext is f(J,M+1). In perturbation theory to order Es², a state with J≥1 shifts, apart from a common term, by KJ·Es²·fJM, where KJ = ms²/[2Bs·J(J+1)] − ds/3. The resonance coefficient gap is the energy of sublevel M minus that of M+1, divided by Es². g1 is this coefficient for J=1, M=0, and g2 for J=2, M=1.
-/

open Real

namespace PolarisabilityAnisotropyAndTheElectricResonances

/-- The numerator of ⟨cos²θ⟩ = alo + ahi over the common denominator (2J−1)(2J+1)(2J+3) factorises as (2J+1)[2J(J+1) − 1 − 2M²]. -/
theorem alignment_numerator_factorises (J M : ℝ) (hJ : 0 < J) :
    (J ^ 2 - M ^ 2) * (2 * J + 3) + ((J + 1) ^ 2 - M ^ 2) * (2 * J - 1) = (2 * J + 1) * (2 * J * (J + 1) - 1 - 2 * M ^ 2) := by
  ring

/-- The alignment ⟨cos²θ⟩ = alo + ahi equals the isotropic value 1/3 plus (2/3)·f(J,M). -/
theorem alignment_eq_isotropic_value_plus_two_thirds_f (J M ahi alo fJM : ℝ) (hJ : 0 < J) (hne : (2 * J - 1) * (2 * J + 1) ≠ 0)
    (hne1 : (2 * J - 1) * (2 * J + 3) ≠ 0)
    (eahi : ahi = ((J + 1) ^ 2 - M ^ 2) / ((2 * J + 1) * (2 * J + 3)))
    (ealo : alo = (J ^ 2 - M ^ 2) / ((2 * J - 1) * (2 * J + 1)))
    (efJM : fJM = (J * (J + 1) - 3 * M ^ 2) / ((2 * J - 1) * (2 * J + 3))) :
    alo + ahi = 1 / 3 + 2 * fJM / 3 := by
  subst efJM ealo eahi
  grind

/-- The first-order anisotropy shift −(1/2)·ds·Es²·(⟨cos²θ⟩ − 1/3) equals −(1/3)·ds·Es²·f(J,M). -/
theorem anisotropy_shift_proportional_to_f (J M Es ds ahi alo fJM : ℝ) (hJ : 0 < J) (hEs : 0 < Es) (hds : 0 < ds)
    (hne : (2 * J - 1) * (2 * J + 1) ≠ 0) (hne1 : (2 * J - 1) * (2 * J + 3) ≠ 0)
    (eahi : ahi = ((J + 1) ^ 2 - M ^ 2) / ((2 * J + 1) * (2 * J + 3)))
    (ealo : alo = (J ^ 2 - M ^ 2) / ((2 * J - 1) * (2 * J + 1)))
    (efJM : fJM = (J * (J + 1) - 3 * M ^ 2) / ((2 * J - 1) * (2 * J + 3))) :
    (-ds) * Es ^ 2 * (alo + ahi - 1 / 3) / 2 = (-ds) * Es ^ 2 * fJM / 3 := by
  subst efJM ealo eahi
  grind

/-- The numerator of alo/J − ahi/(J+1), the bracket in the second-order dipole shift, over the denominator J(J+1)(2J−1)(2J+1)(2J+3) factorises as (2J+1)[J(J+1) − 3M²]. -/
theorem dipole_shift_numerator_factorises (J M : ℝ) (hJ : 0 < J) :
    (J ^ 2 - M ^ 2) * (J + 1) * (2 * J + 3) - ((J + 1) ^ 2 - M ^ 2) * J * (2 * J - 1) = (2 * J + 1) * (J * (J + 1) - 3 * M ^ 2) := by
  ring

/-- For J = M = 0, the coefficient −ahi/(2Bs) of ms²·Es² in the second-order dipole shift equals −1/(6Bs). -/
theorem ground_state_dipole_shift_coefficient (Bs : ℝ) (hBs : 0 < Bs) :
    (-(((0 + 1) ^ 2 - 0 ^ 2) / ((2 * 0 + 1) * (2 * 0 + 3)))) / (2 * Bs) = (-1) / (6 * Bs) := by
  ring

/-- The resonance coefficient KJ·[f(J,M) − f(J,M+1)] between sublevels M and M+1 equals (2M+1)/[(2J−1)(2J+3)] times 3ms²/[2Bs·J(J+1)] − ds. -/
theorem resonance_coefficient_between_adjacent_sublevels (J M ms Bs ds KJ fJM fnext gap : ℝ) (hJ : 0 < J) (hms : 0 < ms) (hBs : 0 < Bs)
    (hds : 0 < ds) (hne : (2 * J - 1) * (2 * J + 3) ≠ 0)
    (eKJ : KJ = ms ^ 2 / (2 * Bs * J * (J + 1)) - ds / 3)
    (efJM : fJM = (J * (J + 1) - 3 * M ^ 2) / ((2 * J - 1) * (2 * J + 3)))
    (efnext : fnext = (J * (J + 1) - 3 * (M + 1) ^ 2) / ((2 * J - 1) * (2 * J + 3)))
    (egap : gap = KJ * (fJM - fnext)) :
    gap = (2 * M + 1) / ((2 * J - 1) * (2 * J + 3)) * (3 * ms ^ 2 / (2 * Bs * J * (J + 1)) - ds) := by
  subst egap efnext efJM eKJ
  ring

/-- The J = 1 resonance between M = 0 and M = 1 has the coefficient g1 = 3ms²/(20Bs) − ds/5. -/
theorem j1_resonance_coefficient (ms Bs ds g1 : ℝ) (hms : 0 < ms) (hBs : 0 < Bs) (hds : 0 < ds)
    (eg1 : g1 = (ms ^ 2 / (2 * Bs * 1 * (1 + 1)) - ds / 3) * ((1 * (1 + 1) - 3 * 0 ^ 2) / ((2 * 1 - 1) * (2 * 1 + 3)) - (1 * (1 + 1) - 3 * (0 + 1) ^ 2) / ((2 * 1 - 1) * (2 * 1 + 3)))) :
    g1 = 3 * ms ^ 2 / (20 * Bs) - ds / 5 := by
  subst eg1
  ring

/-- The J = 2 resonance between M = 1 and M = 2 has the coefficient g2 = ms²/(28Bs) − ds/7. -/
theorem j2_resonance_coefficient (ms Bs ds g2 : ℝ) (hms : 0 < ms) (hBs : 0 < Bs) (hds : 0 < ds)
    (eg2 : g2 = (ms ^ 2 / (2 * Bs * 2 * (2 + 1)) - ds / 3) * ((2 * (2 + 1) - 3 * 1 ^ 2) / ((2 * 2 - 1) * (2 * 2 + 3)) - (2 * (2 + 1) - 3 * (1 + 1) ^ 2) / ((2 * 2 - 1) * (2 * 2 + 3)))) :
    g2 = ms ^ 2 / (28 * Bs) - ds / 7 := by
  subst eg2
  ring

/-- For J = 2, the resonance coefficient between M = 0 and M = 1 is one third of the coefficient g2 between M = 1 and M = 2. -/
theorem j2_resonance_coefficients_in_ratio_one_to_three (ms Bs ds g2 : ℝ) (hms : 0 < ms) (hBs : 0 < Bs) (hds : 0 < ds)
    (eg2 : g2 = (ms ^ 2 / (2 * Bs * 2 * (2 + 1)) - ds / 3) * ((2 * (2 + 1) - 3 * 1 ^ 2) / ((2 * 2 - 1) * (2 * 2 + 3)) - (2 * (2 + 1) - 3 * (1 + 1) ^ 2) / ((2 * 2 - 1) * (2 * 2 + 3)))) :
    (ms ^ 2 / (2 * Bs * 2 * (2 + 1)) - ds / 3) * ((2 * (2 + 1) - 3 * 0 ^ 2) / ((2 * 2 - 1) * (2 * 2 + 3)) - (2 * (2 + 1) - 3 * (0 + 1) ^ 2) / ((2 * 2 - 1) * (2 * 2 + 3))) = g2 / 3 := by
  subst eg2
  ring

/-- The squared dipole moment is recovered from the J = 1 and J = 2 resonance coefficients as 2Bs·(5g1 − 7g2). -/
theorem dipole_moment_squared_from_two_resonances (ms Bs ds g1 g2 : ℝ) (hms : 0 < ms) (hBs : 0 < Bs) (hds : 0 < ds)
    (eg1 : g1 = (ms ^ 2 / (2 * Bs * 1 * (1 + 1)) - ds / 3) * ((1 * (1 + 1) - 3 * 0 ^ 2) / ((2 * 1 - 1) * (2 * 1 + 3)) - (1 * (1 + 1) - 3 * (0 + 1) ^ 2) / ((2 * 1 - 1) * (2 * 1 + 3))))
    (eg2 : g2 = (ms ^ 2 / (2 * Bs * 2 * (2 + 1)) - ds / 3) * ((2 * (2 + 1) - 3 * 1 ^ 2) / ((2 * 2 - 1) * (2 * 2 + 3)) - (2 * (2 + 1) - 3 * (1 + 1) ^ 2) / ((2 * 2 - 1) * (2 * 2 + 3)))) :
    2 * Bs * (5 * g1 - 7 * g2) = ms ^ 2 := by
  subst eg2 eg1
  field_simp
  ring

/-- The polarisability anisotropy is recovered from the J = 1 and J = 2 resonance coefficients as (5g1 − 21g2)/2. -/
theorem anisotropy_from_two_resonances (ms Bs ds g1 g2 : ℝ) (hms : 0 < ms) (hBs : 0 < Bs) (hds : 0 < ds)
    (eg1 : g1 = (ms ^ 2 / (2 * Bs * 1 * (1 + 1)) - ds / 3) * ((1 * (1 + 1) - 3 * 0 ^ 2) / ((2 * 1 - 1) * (2 * 1 + 3)) - (1 * (1 + 1) - 3 * (0 + 1) ^ 2) / ((2 * 1 - 1) * (2 * 1 + 3))))
    (eg2 : g2 = (ms ^ 2 / (2 * Bs * 2 * (2 + 1)) - ds / 3) * ((2 * (2 + 1) - 3 * 1 ^ 2) / ((2 * 2 - 1) * (2 * 2 + 3)) - (2 * (2 + 1) - 3 * (1 + 1) ^ 2) / ((2 * 2 - 1) * (2 * 2 + 3)))) :
    (5 * g1 - 21 * g2) / 2 = ds := by
  subst eg2 eg1
  ring

/-- With ds = ks·ms²/Bs, the factor 5g1/(2ds), which converts a relative error in g1 alone into the relative error of the recovered anisotropy, equals 3/(8ks) − 1/2. -/
theorem anisotropy_error_magnification_factor (ms Bs ks : ℝ) (hms : 0 < ms) (hBs : 0 < Bs) (hks : 0 < ks) :
    5 * ((ms ^ 2 / (2 * Bs * 1 * (1 + 1)) - ks * ms ^ 2 / Bs / 3) * ((1 * (1 + 1) - 3 * 0 ^ 2) / ((2 * 1 - 1) * (2 * 1 + 3)) - (1 * (1 + 1) - 3 * (0 + 1) ^ 2) / ((2 * 1 - 1) * (2 * 1 + 3)))) / (2 * (ks * ms ^ 2 / Bs)) = 3 / (8 * ks) - 1 / 2 := by
  field_simp
  ring

end PolarisabilityAnisotropyAndTheElectricResonances
